import Mathlib

/-!
# Superheating of a superconducting sphere with small Ginzburg–Landau parameter: surface energy and outer field

A superconducting sphere in the Meissner state obeys Ginzburg–Landau theory with small k = λ/ξ (penetration depth over coherence length). Its surface is locally planar, in a parallel field H. fa is the normalized order parameter f, and fp is df/dx, with x = depth/λ. Fs is the profile of f beyond the field layer, extrapolated to the surface. With β = kH²/(2Hc²), Hc being the thermodynamic critical field, the leading-order Gibbs energy per area, in units μ₀Hc²ξ, is Γ = √2(2/3−Fs+Fs³/3) − β/Fs. Within the field layer, u = f(0)x and f ≈ f(0)(1+ε·phi1), where ε = kβ/(2f(0)⁴); ric1 is an auxiliary function. Outside the sphere of radius Rs, in the uniform applied field Hs, the field is −∇Pot, with Pot = −Hs(rr+Rs³/(2rr²))cos(th); rr is the distance from the centre and th the polar angle from the applied field.
-/

open Real

namespace SuperheatingOfASuperconductingSphereWith

/-- For positive k, fa and fp, the gradient and condensation terms of the energy density, fp²/k² + (1 − fa²)²/2, equal the square (fp/k − (1 − fa²)/√2)² plus √2(1 − fa²)fp/k. -/
theorem gradient_plus_condensation_energy_completed_square (k fa fp : ℝ) (hk : 0 < k) (hfa : 0 < fa) (hfp : 0 < fp) :
    (fp / k - (1 - fa ^ 2) / √2) ^ 2 + √2 * (1 - fa ^ 2) * fp / k = fp ^ 2 / k ^ 2 + (1 - fa ^ 2) ^ 2 / 2 := by
  grind

/-- For positive Fs, substituting β = √2·Fs²(1 − Fs²), the condition for a stationary point, into the energy Γ gives √2(2/3 − 2Fs + 4Fs³/3). -/
theorem surface_energy_with_stationary_beta_substituted (Fs : ℝ) (hFs : 0 < Fs) :
    √2 * (2 / 3 - Fs + Fs ^ 3 / 3) - √2 * Fs ^ 2 * (1 - Fs ^ 2) / Fs = √2 * (2 / 3 - 2 * Fs + 4 * Fs ^ 3 / 3) := by
  field_simp
  ring

/-- For u > 0, with the first-order correction to the order parameter given by phi1 = u − (1 − exp(−2u))/2, the function ric1 = u + exp(−2u)/4 satisfies 2·ric1 − d(ric1)/du = 2·phi1. -/
theorem auxiliary_function_solves_ode_with_source_phi1 (u phi1 ric1 : ℝ) (hu : 0 < u) (ephi1 : phi1 = u - (1 - exp ((-2) * u)) / 2)
    (eric1 : ric1 = u + exp ((-2) * u) / 4) :
    2 * ric1 - deriv (fun u ↦ u + exp ((-2) * u) / 4) u = 2 * phi1 := by
  subst eric1 ephi1
  have hder : HasDerivAt (fun u ↦ u + exp ((-2) * u) / 4) _ u :=
    (hasDerivAt_id' _).fun_add (((hasDerivAt_id' _).const_mul (-2)).exp.div_const 4)
  rw [hder.deriv]
  ring

/-- The radial derivative of the outer magnetic potential is zero at rr = Rs, so the field has no normal component at the surface of the sphere. -/
theorem normal_field_vanishes_on_sphere (Rs Hs th : ℝ) (hRs : 0 < Rs) (hHs : 0 < Hs) (hth : 0 < th) :
    deriv (fun rr ↦ (-Hs) * (rr + Rs ^ 3 / (2 * rr ^ 2)) * cos th) Rs = 0 := by
  have hder : HasDerivAt (fun rr ↦ (-Hs) * (rr + Rs ^ 3 / (2 * rr ^ 2)) * cos th) _ Rs :=
    (((hasDerivAt_id' _).fun_add ((hasDerivAt_const _ (Rs ^ 3)).fun_div (((hasDerivAt_id' _).fun_pow 2).const_mul 2) (by positivity))).const_mul (-Hs)).mul_const (cos th)
  rw [hder.deriv]
  field_simp
  ring

/-- At the surface of the sphere, the derivative of the potential with respect to th, divided by Rs, equals (3/2)·Hs·sin(th). This quantity is minus the polar component of the field. -/
theorem tangential_potential_gradient_on_sphere (Rs Hs th : ℝ) (hRs : 0 < Rs) (hHs : 0 < Hs) (hth : 0 < th) :
    deriv (fun th ↦ (-Hs) * (Rs + Rs ^ 3 / (2 * Rs ^ 2)) * cos th) th / Rs = 3 / 2 * Hs * sin th := by
  have hder : HasDerivAt (fun th ↦ (-Hs) * (Rs + Rs ^ 3 / (2 * Rs ^ 2)) * cos th) _ th :=
    (hasDerivAt_id' _).cos.const_mul ((-Hs) * (Rs + Rs ^ 3 / (2 * Rs ^ 2)))
  rw [hder.deriv]
  field_simp
  ring

/-- The outer potential minus the potential −Hs·rr·cos(th) of the uniform applied field equals the dipole potential m·cos(th)/(4π·rr²), with moment m = −2π·Rs³·Hs. -/
theorem induced_potential_has_dipole_form (rr Rs Hs th Pot : ℝ) (hrr : 0 < rr) (hRs : 0 < Rs) (hHs : 0 < Hs) (hth : 0 < th)
    (ePot : Pot = (-Hs) * (rr + Rs ^ 3 / (2 * rr ^ 2)) * cos th) :
    Pot + Hs * rr * cos th = (-2) * π * Rs ^ 3 * Hs * cos th / (4 * π * rr ^ 2) := by
  subst ePot
  field_simp
  ring

end SuperheatingOfASuperconductingSphereWith
